import Mathlib

/-!
# Weak inversion in a p-channel MOSFET: derivatives of band bending, hole charge and threshold drop

A p-channel MOSFET has a uniformly doped n-type body with fully ionised donors and a sharp depletion edge. Holes obey Boltzmann statistics, and their charge is neglected in finding the band bending. The hole charge is evaluated with the tangent to the potential at the interface.

In band_bending_derivative_gate_drive, u is the gate drive beyond flat band; in the other theorems containing u, it is the band bending at the interface. The body coefficient is g = √(2qεN)/C, with elementary charge q, semiconductor permittivity ε, donor density N and insulator capacitance per area C. The thermal voltage is t = k_BT/q, with Boltzmann constant k_B and temperature T. The reverse bias between source and body is v, and f = 2t ln(N/n_i), with intrinsic density n_i. The threshold reference is the band bending f + v.
-/

open Real

namespace WeakInversionInAPChannel

/-- The band bending (−g/2 + √(g²/4 + u))² changes with the gate drive u at the rate 1 − g/(2√(g²/4 + u)). -/
theorem band_bending_derivative_gate_drive (u g : ℝ) (hu : 0 < u) (hg : 0 < g) :
    deriv (fun u ↦ ((-g) / 2 + √(g ^ 2 / 4 + u)) ^ 2) u = 1 - g / (2 * √(g ^ 2 / 4 + u)) := by
  have hder : HasDerivAt (fun u ↦ ((-g) / 2 + √(g ^ 2 / 4 + u)) ^ 2) _ u :=
    ((((hasDerivAt_id' _).const_add (g ^ 2 / 4)).sqrt (by positivity)).const_add ((-g) / 2)).fun_pow 2
  rw [hder.deriv]
  field_simp
  ring

/-- The hole charge per area at the source end, divided by the constant gC/2, is t·exp((u − f − v)/t)/√u. Its derivative with respect to the band bending u, at fixed v, is (1 − t/(2u))·exp((u − f − v)/t)/√u. -/
theorem hole_charge_derivative_band_bending (u t v f : ℝ) (hu : 0 < u) (ht : 0 < t) (hv : 0 < v) (hf : 0 < f) :
    deriv (fun u ↦ t * exp ((u - f - v) / t) / √u) u = (1 - t / (2 * u)) * exp ((u - f - v) / t) / √u := by
  have hder : HasDerivAt (fun u ↦ t * exp ((u - f - v) / t) / √u) _ u :=
    (((((hasDerivAt_id' _).sub_const f).sub_const v).div_const t).exp.const_mul t).fun_div ((hasDerivAt_id' _).sqrt (by positivity)) (by positivity)
  rw [hder.deriv]
  grind

/-- The reverse body bias that keeps the source-end hole charge constant is u − (t/2) ln u up to an additive constant. Its derivative with respect to the band bending u is 1 − t/(2u). -/
theorem body_bias_derivative_at_constant_hole_charge (u t : ℝ) (hu : 0 < u) (ht : 0 < t) :
    deriv (fun u ↦ u - t * log u / 2) u = 1 - t / (2 * u) := by
  have hder : HasDerivAt (fun u ↦ u - t * log u / 2) _ u :=
    (hasDerivAt_id' _).fun_sub ((((hasDerivAt_id' _).log (by positivity)).const_mul t).div_const 2)
  rw [hder.deriv]
  ring

/-- The insulator voltage drop at the threshold reference, g√(f + v), changes with the reverse body bias v at the rate g/(2√(f + v)). -/
theorem threshold_insulator_drop_derivative_body_bias (g v f : ℝ) (hg : 0 < g) (hv : 0 < v) (hf : 0 < f) :
    deriv (fun v ↦ g * √(f + v)) v = g / (2 * √(f + v)) := by
  have hder : HasDerivAt (fun v ↦ g * √(f + v)) _ v :=
    (((hasDerivAt_id' _).const_add f).sqrt (by positivity)).const_mul g
  rw [hder.deriv]
  ring

end WeakInversionInAPChannel
